import Mathlib

/-!
# Lattice matching of AlInGaN layers to an InGaN template

A wurtzite layer of AlInGaN lies on a relaxed template of InGaN with indium fraction t, their hexagonal a axes parallel. Relaxed in-plane lattice parameters follow Vegard's law, with aA, aG and aI for AlN, GaN and InN. A layer is matched if its relaxed in-plane parameter equals that of the template, aTs. All fractions are group-III fractions, and z is the gallium fraction of the layer.

x0s is the aluminium fraction of the AlInN matched to pure GaN, and xms that of the AlInN matched to the template. xs and ys are the aluminium and indium fractions of the matched quaternary layer with gallium fraction z. aDs is the relaxed in-plane parameter of the layer made by diluting the template-matched AlInN with gallium to the fraction z at a fixed aluminium-to-indium ratio.
-/

open Real

namespace LatticeMatchingOfAlinganLayersTo

/-- In a matched quaternary layer, the ratio of the aluminium fraction to the indium fraction in excess of the template's is (aI − aG)/(aG − aA). -/
theorem matched_aluminium_to_excess_indium_ratio (aA aG aI t z x0s xs ys : ℝ) (haA : 0 < aA) (haG : 0 < aG) (haI : 0 < aI) (ht : 0 < t)
    (hz : 0 < z) (hne : aI - aA ≠ 0) (hne1 : ys - t ≠ 0) (hne2 : aG - aA ≠ 0)
    (ex0s : x0s = (aI - aG) / (aI - aA)) (exs : xs = x0s * (1 - t - z))
    (eys : ys = t + (1 - x0s) * (1 - t - z)) :
    xs / (ys - t) = (aI - aG) / (aG - aA) := by
  subst eys exs ex0s
  grind

/-- Along the matched compositions for a given template, the derivative of the aluminium-to-indium ratio with respect to the gallium fraction z is −x0s·t/ys². -/
theorem deriv_aluminium_to_indium_ratio_on_matching_line (aA aG aI t z x0s ys : ℝ) (haA : 0 < aA) (haG : 0 < aG) (haI : 0 < aI) (ht : 0 < t)
    (hz : 0 < z) (hne : aI - aA ≠ 0)
    (hne1 : t + (1 - (aI - aG) / (aI - aA)) * (1 - t - z) ≠ 0) (hne2 : ys ^ 2 ≠ 0)
    (ex0s : x0s = (aI - aG) / (aI - aA)) (eys : ys = t + (1 - x0s) * (1 - t - z)) :
    deriv (fun z ↦ (aI - aG) / (aI - aA) * (1 - t - z) / (t + (1 - (aI - aG) / (aI - aA)) * (1 - t - z))) z = (-x0s) * t / ys ^ 2 := by
  subst eys ex0s
  have hder : HasDerivAt (fun z ↦ (aI - aG) / (aI - aA) * (1 - t - z) / (t + (1 - (aI - aG) / (aI - aA)) * (1 - t - z))) _ z :=
    (((hasDerivAt_id' _).const_sub (1 - t)).const_mul ((aI - aG) / (aI - aA))).fun_div ((((hasDerivAt_id' _).const_sub (1 - t)).const_mul (1 - (aI - aG) / (aI - aA))).const_add t) hne1
  rw [hder.deriv]
  ring

/-- When the template-matched AlInN is diluted with gallium at a fixed aluminium-to-indium ratio, the relaxed in-plane parameter of the template exceeds that of the layer by z·t·(aI − aG). -/
theorem lattice_mismatch_after_gallium_dilution_at_fixed_ratio (aA aG aI t z x0s xms aDs aTs : ℝ) (haA : 0 < aA) (haG : 0 < aG) (haI : 0 < aI)
    (ht : 0 < t) (hz : 0 < z) (hne : aI - aA ≠ 0) (ex0s : x0s = (aI - aG) / (aI - aA))
    (exms : xms = (1 - t) * x0s)
    (eaDs : aDs = (1 - z) * (xms * aA + (1 - xms) * aI) + z * aG)
    (eaTs : aTs = (1 - t) * aG + t * aI) :
    aTs - aDs = z * t * (aI - aG) := by
  subst eaTs eaDs exms ex0s
  field_simp
  ring

end LatticeMatchingOfAlinganLayersTo
